import Mathlib

/-!
# Spin-torque efficiency and end-state resistances of a free layer between opposite references

A free magnetic layer lies between two tunnel barriers in series. The bottom reference magnetisation points up, the top one down. Tunnelling is elastic, spin-conserving and linear in voltage, each barrier acts independently, and field-like torque is neglected. P is the spin polarisation, equal at all four interfaces. z is the cosine of the angle between the free layer's magnetisation and the upward normal (+1 up, −1 down). r1 and r2 are the resistances of the bottom and top barriers at z = 0.

The theorems start from these golden-rule results: the bottom and top barriers have resistances r1/(1 + P²z) and r2/(1 − P²z), and spin-torque efficiencies (dimensionless torque coefficients per unit current) P/(1 + P²z) and P/(1 − P²z). Both barriers carry the same current and their torques act in the same direction, so the efficiencies add.
-/

open Real

namespace SpinTorqueEfficiencyAndEndState

/-- For P > 0 and nonzero denominators, the efficiencies P/(1 + P²z) of the bottom barrier and P/(1 − P²z) of the top barrier sum to 2P/(1 − P⁴z²), which is even in z. -/
theorem sum_of_barrier_spin_torque_efficiencies (P z : ℝ) (hP : 0 < P) (hne : 1 + P ^ 2 * z ≠ 0) (hne1 : 1 - P ^ 2 * z ≠ 0)
    (hne2 : 1 - P ^ 4 * z ^ 2 ≠ 0) :
    P / (1 + P ^ 2 * z) + P / (1 - P ^ 2 * z) = 2 * P / (1 - P ^ 4 * z ^ 2) := by
  field_simp
  ring

/-- For positive P, r1 and r2 and nonzero denominators, the series resistance with the free layer down, r1/(1 − P²) + r2/(1 + P²), minus that with the free layer up, r1/(1 + P²) + r2/(1 − P²), equals (r1 − r2)·2P²/(1 − P⁴). -/
theorem end_state_resistance_difference (P r1 r2 : ℝ) (hP : 0 < P) (hr1 : 0 < r1) (hr2 : 0 < r2) (hne : 1 - P ^ 2 ≠ 0)
    (hne1 : 1 - P ^ 4 ≠ 0) :
    r1 / (1 - P ^ 2) + r2 / (1 + P ^ 2) - r1 / (1 + P ^ 2) - r2 / (1 - P ^ 2) = (r1 - r2) * 2 * P ^ 2 / (1 - P ^ 4) := by
  field_simp
  ring

end SpinTorqueEfficiencyAndEndState
